import Mathlib

/-!
# Pairwise annihilation of threading dislocations in a growing (001) film

Threading arms are dislocation segments that run from the mismatched interface to the surface of a film. In this model of a relaxed (001) film, they are straight, do not glide and lie along the four directions [±1 ±1 2]. With twelve Burgers vectors ½⟨110⟩ this makes 48 classes, all equally populated. From thickness x0 on, no arms are created, and two arms with opposite Burgers vectors annihilate when their lateral distance falls to r. Other pairs do not react, and the lateral positions of arms that have not yet met are uncorrelated.

The total number of arms per unit area of the growth surface is y. In the integrated law, x is the film thickness, p0 is the density at x0, and kk is the positive coefficient in the rate law dρ/dx = −kk·ρ² for the density ρ.
-/

open Real

namespace PairwiseAnnihilationOfThreadingDislocationsIn

/-- The loss of arms per unit area and unit growth in thickness, summed over the 48 classes and the four directions of the partner, equals (2 + √2)·r/24 times the square of the total density. -/
theorem total_loss_rate_eq_coefficient_mul_density_sq (r y : ℝ) (hr : 0 < r) (hy : 0 < y) :
    48 * (y / 48) * 2 * r * (y / 48) * (√((1 / 2 - 1 / 2) ^ 2 + (1 / 2 - 1 / 2) ^ 2) + √((1 / 2 + 1 / 2) ^ 2 + (1 / 2 - 1 / 2) ^ 2) + √((1 / 2 - 1 / 2) ^ 2 + (1 / 2 + 1 / 2) ^ 2) + √((1 / 2 + 1 / 2) ^ 2 + (1 / 2 + 1 / 2) ^ 2)) = (2 + √2) * r / 24 * y ^ 2 := by
  ring

/-- The density p0/(1 + kk·p0·(x − x0)) satisfies the rate law: its derivative with respect to thickness is −kk times its square, wherever the denominator is not zero. -/
theorem density_satisfies_rate_law (x x0 p0 kk : ℝ) (hx : 0 < x) (hx0 : 0 < x0) (hp0 : 0 < p0) (hkk : 0 < kk)
    (hne : 1 + kk * p0 * (x - x0) ≠ 0) :
    deriv (fun x ↦ p0 / (1 + kk * p0 * (x - x0))) x = (-kk) * (p0 / (1 + kk * p0 * (x - x0))) ^ 2 := by
  have hder : HasDerivAt (fun x ↦ p0 / (1 + kk * p0 * (x - x0))) _ x :=
    (hasDerivAt_const _ p0).fun_div ((((hasDerivAt_id' _).sub_const x0).const_mul (kk * p0)).const_add 1) hne
  rw [hder.deriv]
  field_simp
  ring

/-- At the thickness x0, the density p0/(1 + kk·p0·(x − x0)) takes the initial value p0. -/
theorem density_at_initial_thickness (x0 p0 kk : ℝ) (hx0 : 0 < x0) (hp0 : 0 < p0) (hkk : 0 < kk)
    (hne : 1 + kk * p0 * (x0 - x0) ≠ 0) :
    p0 / (1 + kk * p0 * (x0 - x0)) = p0 := by
  ring

end PairwiseAnnihilationOfThreadingDislocationsIn
